import Mathlib

/-!
# Kisliuk's sticking law: coverage slope and filling time

Particles arrive at a surface and are trapped in a weakly held precursor state with a probability independent of coverage. A trapped particle visits sites until it chemisorbs or desorbs; chemisorption needs an empty site. Each visited site is filled with probability th, independently of earlier visits. Here th is the coverage, the fraction of adsorption sites that are filled. K is the probability that a visit to a filled site ends in desorption, divided by the probability that a visit to an empty site ends in chemisorption or desorption.

The sticking probability relative to the clean surface is then (1 − th)/(1 − th + K·th). For the filling time, the arriving flux is constant, and each chemisorbed particle fills one site and stays. The scaled filling time is the time since the clean surface, multiplied by the arrival rate per site and the clean-surface sticking probability.
-/

open Real

namespace KisliukSStickingLawCoverageSlope

/-- The derivative of the relative sticking probability (1 − th)/(1 − th + K·th) with respect to the coverage th is −K/(1 − th + K·th)². -/
theorem deriv_relative_sticking_wrt_coverage (th K : ℝ) (hth : 0 < th) (hK : 0 < K) (hne : 1 - th + K * th ≠ 0)
    (hne1 : (1 - th + K * th) ^ 2 ≠ 0) :
    deriv (fun th ↦ (1 - th) / (1 - th + K * th)) th = (-K) / (1 - th + K * th) ^ 2 := by
  have hder : HasDerivAt (fun th ↦ (1 - th) / (1 - th + K * th)) _ th :=
    ((hasDerivAt_id' _).const_sub 1).fun_div (((hasDerivAt_id' _).const_sub 1).fun_add ((hasDerivAt_id' _).const_mul K)) hne
  rw [hder.deriv]
  ring

/-- The derivative of the scaled filling time (1 − K)·th − K·log(1 − th) with respect to the coverage th is (1 − th + K·th)/(1 − th), the reciprocal of the relative sticking probability. -/
theorem deriv_scaled_filling_time_wrt_coverage (th K : ℝ) (hth : 0 < th) (hK : 0 < K) (hne : 1 - th ≠ 0) :
    deriv (fun th ↦ (1 - K) * th - K * log (1 - th)) th = (1 - th + K * th) / (1 - th) := by
  have hder : HasDerivAt (fun th ↦ (1 - K) * th - K * log (1 - th)) _ th :=
    ((hasDerivAt_id' _).const_mul (1 - K)).fun_sub ((((hasDerivAt_id' _).const_sub 1).log hne).const_mul K)
  rw [hder.deriv]
  field_simp
  ring

end KisliukSStickingLawCoverageSlope
